import Mathlib

/-!
# Height of a solder bump: sensitivity to volume and pad radius

A solder bump covers a flat circular pad of radius a up to its rim. Its free surface is part of a sphere, so the bump is a spherical cap with height h, measured from the pad plane to the apex, and volume V = πh(3a² + h²)/6. The ratio u = h/a describes its shape.

Small changes of volume and pad radius change the height by dh/h = p·dV/V − q·da/a. Thus p is the coefficient of the relative volume change, and q is the coefficient of the relative radius change with its sign reversed.

In a variant, one circular opening of radius a defines both the pad and a plated cylinder of thickness t that supplies the solder, so V = πa²t. The coefficient of da/a at fixed t is then 2p − q.
-/

open Real

namespace HeightOfASolderBumpSensitivity

/-- The derivative of the cap volume with respect to the pad radius a, at fixed height h, is πah. -/
theorem deriv_cap_volume_wrt_pad_radius (a h : ℝ) (ha : 0 < a) (hh : 0 < h) :
    deriv (fun a ↦ π * h * (3 * a ^ 2 + h ^ 2) / 6) a = π * a * h := by
  have hder : HasDerivAt (fun a ↦ π * h * (3 * a ^ 2 + h ^ 2) / 6) _ a :=
    (((((hasDerivAt_id' _).fun_pow 2).const_mul 3).add_const (h ^ 2)).const_mul (π * h)).div_const 6
  rw [hder.deriv]
  ring

/-- Three times the volume coefficient p minus the radius coefficient q equals 1 for every cap shape u > 0. -/
theorem three_mul_volume_coeff_sub_radius_coeff_eq_one (u p q : ℝ) (hu : 0 < u) (ep : p = (3 + u ^ 2) / (3 * (1 + u ^ 2)))
    (eq : q = 2 / (1 + u ^ 2)) :
    3 * p - q = 1 := by
  subst eq ep
  field_simp
  ring

/-- The coefficient 2p − q of the relative radius change for a shared opening equals 2u²/(3(1 + u²)). -/
theorem shared_opening_radius_coeff_eq (u p q : ℝ) (hu : 0 < u) (ep : p = (3 + u ^ 2) / (3 * (1 + u ^ 2)))
    (eq : q = 2 / (1 + u ^ 2)) :
    2 * p - q = 2 * u ^ 2 / (3 * (1 + u ^ 2)) := by
  subst eq ep
  field_simp
  ring

end HeightOfASolderBumpSensitivity
